import Mathlib

/-!
# Lever arm of a movable electron in a silicon double dot

An electron of charge −e sits in one dot of a silicon double dot with two plunger gates and a barrier gate between them; the other dot is empty. Its well is harmonic with spring constant kk = mω², and y is its displacement from the well centre at the operating point, along the axis from dot 1 to dot 2. Gate voltage changes y1 (plunger 1), yB (barrier) and yC (plunger 2) exert a uniform force ff = e(h1·y1 + hB·yB + hC·yC) along this axis. Here s1, sB, sC are the potentials per volt on each gate at the original well centre, h1, hB, hC are their derivatives with respect to position along the axis, and kp = e/(mω²). The electrostatics is linear, and tunnelling is neglected.
-/

open Real

namespace LeverArmOfAMovableElectron

/-- The potential energy of the electron in the harmonic well under a uniform force is that of a well with the same spring constant, with its centre displaced by ff/kk and its energy lowered by ff²/(2kk). -/
theorem harmonic_well_with_force_eq_shifted_well (y kk ff : ℝ) (hy : 0 < y) (hkk : 0 < kk) (hff : 0 < ff) :
    kk * y ^ 2 / 2 - ff * y = kk * (y - ff / kk) ^ 2 / 2 - ff ^ 2 / (2 * kk) := by
  field_simp
  ring

/-- The derivative of the electron's energy lowering, divided by e, with respect to the barrier voltage yB is the local lever arm of the barrier gate. It equals the fixed-position value sB plus hB times the electron's displacement kp·(h1·y1 + hB·yB + hC·yC). -/
theorem barrier_lever_arm_of_movable_electron (s1 sB sC h1 hB hC y1 yB yC kp : ℝ) (hs1 : 0 < s1) (hsB : 0 < sB) (hsC : 0 < sC)
    (hh1 : 0 < h1) (hhB : 0 < hB) (hhC : 0 < hC) (hy1 : 0 < y1) (hyB : 0 < yB) (hyC : 0 < yC)
    (hkp : 0 < kp) :
    deriv (fun yB ↦ s1 * y1 + sB * yB + sC * yC + kp * (h1 * y1 + hB * yB + hC * yC) ^ 2 / 2) yB = sB + kp * hB * (h1 * y1 + hB * yB + hC * yC) := by
  have hder : HasDerivAt (fun yB ↦ s1 * y1 + sB * yB + sC * yC + kp * (h1 * y1 + hB * yB + hC * yC) ^ 2 / 2) _ yB :=
    ((((hasDerivAt_id' _).const_mul sB).const_add (s1 * y1)).add_const (sC * yC)).fun_add (((((((hasDerivAt_id' _).const_mul hB).const_add (h1 * y1)).add_const (hC * yC)).fun_pow 2).const_mul kp).div_const 2)
  rw [hder.deriv]
  ring

end LeverArmOfAMovableElectron
